import Mathlib

/-!
# Second virial coefficient of a Mie gas: activity inversion, potential prefactor and gas in a vessel

A dilute, classical one-component gas has pair potential u(r) at temperature T. With Boltzmann's constant k, w = 4π∫₀^∞ (exp(−u/kT) − 1) r² dr is the Mayer integral. To second order in the activity z, the number density is rho = z + w·z².

The Mie potential u = Cε[(σ/r)ⁿ − (σ/r)ᵐ], n > m > 0, has exponent ratio q = m/n. Its well depth is ε when ln C = −ln(1 − q) − q·ln q/(1 − q).

For gas in a vessel of volume V, pp is the pressure, RTs the gas constant times T, and Bs the molar second virial coefficient B₂. Cutting off the virial expansion after first order in pressure gives the compressibility factor Z = 1 + Bs·pp/RTs and the amount of gas pp·V/(RTs + Bs·pp).
-/

open Real

namespace SecondVirialCoefficientOfAMie

/-- For positive w and rho, inserting the activity z = rho − w·rho² into z + w·z² gives rho − 2w²·rho³ + w³·rho⁴, which is the number density up to terms of third and fourth order. -/
theorem activity_inverts_density_series_to_second_order (w rho : ℝ) (hw : 0 < w) (hrho : 0 < rho) :
    rho - w * rho ^ 2 + w * (rho - w * rho ^ 2) ^ 2 = rho - 2 * w ^ 2 * rho ^ 3 + w ^ 3 * rho ^ 4 := by
  ring

/-- For q > 0 and q ≠ 1, the expression −ln(1 − q) − q·ln q/(1 − q) has derivative −ln q/(1 − q)² with respect to q. For q < 1 this expression is the logarithm of the Mie prefactor C. -/
theorem deriv_log_mie_prefactor_wrt_exponent_ratio (q : ℝ) (hq : 0 < q) (hne : 1 - q ≠ 0) (hne1 : (1 - q) ^ 2 ≠ 0) :
    deriv (fun q ↦ (-log (1 - q)) - q * log q / (1 - q)) q = (-log q) / (1 - q) ^ 2 := by
  have hder : HasDerivAt (fun q ↦ (-log (1 - q)) - q * log q / (1 - q)) _ q :=
    (((hasDerivAt_id' _).const_sub 1).log hne).fun_neg.fun_sub (((hasDerivAt_id' _).fun_mul ((hasDerivAt_id' _).log (by positivity))).fun_div ((hasDerivAt_id' _).const_sub 1) hne)
  rw [hder.deriv]
  field_simp
  ring

/-- For positive V, pp and RTs and a positive second virial coefficient Bs, the derivative of the amount of gas with respect to pressure, at fixed volume and temperature, is V/(RTs·Z²), where Z = 1 + Bs·pp/RTs. -/
theorem deriv_gas_amount_wrt_pressure (V pp Bs RTs : ℝ) (hV : 0 < V) (hpp : 0 < pp) (hBs : 0 < Bs) (hRTs : 0 < RTs) :
    deriv (fun pp ↦ pp * V / (RTs + Bs * pp)) pp = V / (RTs * (1 + Bs * pp / RTs) ^ 2) := by
  have hder : HasDerivAt (fun pp ↦ pp * V / (RTs + Bs * pp)) _ pp :=
    ((hasDerivAt_id' _).mul_const V).fun_div (((hasDerivAt_id' _).const_mul Bs).const_add RTs) (by positivity)
  rw [hder.deriv]
  field_simp
  ring

end SecondVirialCoefficientOfAMie
